import Mathlib

/-!
# Fine-structure levels in thermal rate constants and activation energies

Dilute gases A and B react adiabatically with thermal populations; only surfaces from the lowest fine-structure levels react. A is a ²P atom with two states at energy 0 and four at dl. With t = k_BT and b = 1/t, a rate constant k has activation energy t²·d(ln k)/dt = −d(ln k)/db. The masses are ma, mb; va, vb are velocities along one axis. E0 is the threshold energy, and d2 the splitting of B when it has four lower and two upper states. The interaction lowers one p orbital of A by D relative to the others. Per particle, r is the lower level's reaction rate, and gu, gd are the upward and downward transfer rates between A's levels. En is the relative kinetic energy at infinite separation, bi the impact parameter, y the separation, and −Cc/y⁴ the ion–induced-dipole potential.
-/

open Real

namespace FineStructureLevelsInThermalRate

/-- For positive velocities along one axis, twice the kinetic energy of the pair is the sum of a centre-of-mass term and a relative term with the reduced mass ma·mb/(ma + mb). -/
theorem kinetic_energy_splits_into_centre_of_mass_and_relative (ma mb va vb : ℝ) (hma : 0 < ma) (hmb : 0 < mb) (hva : 0 < va) (hvb : 0 < vb) :
    ma * va ^ 2 + mb * vb ^ 2 = (ma * va + mb * vb) ^ 2 / (ma + mb) + ma * mb / (ma + mb) * (va - vb) ^ 2 := by
  field_simp
  ring

/-- For a rate constant √t·exp(−E0/t) times the electronic factor 2/(q_A·q_B), with partition functions q_A = 2 + 4exp(−dl/t) and q_B = 4 + 2exp(−d2/t), the activation energy is E0 + t/2 minus the mean electronic energies of A and B. -/
theorem activation_energy_lowered_by_mean_electronic_energies (dl d2 t E0 : ℝ) (hdl : 0 < dl) (hd2 : 0 < d2) (ht : 0 < t) (hE0 : 0 < E0) :
    t ^ 2 * deriv (fun t ↦ log (√t * exp ((-E0) / t) * 2 / ((2 + 4 * exp ((-dl) / t)) * (4 + 2 * exp ((-d2) / t))))) t = E0 + t / 2 - 4 * dl * exp ((-dl) / t) / (2 + 4 * exp ((-dl) / t)) - 2 * d2 * exp ((-d2) / t) / (4 + 2 * exp ((-d2) / t)) := by
  have hder : HasDerivAt (fun t ↦ log (√t * exp ((-E0) / t) * 2 / ((2 + 4 * exp ((-dl) / t)) * (4 + 2 * exp ((-d2) / t))))) _ t :=
    (((((hasDerivAt_id' _).sqrt (by positivity)).fun_mul ((hasDerivAt_const _ (-E0)).fun_div (hasDerivAt_id' _) (by positivity)).exp).mul_const 2).fun_div (((((hasDerivAt_const _ (-dl)).fun_div (hasDerivAt_id' _) (by positivity)).exp.const_mul 4).const_add 2).fun_mul ((((hasDerivAt_const _ (-d2)).fun_div (hasDerivAt_id' _) (by positivity)).exp.const_mul 2).const_add 4)) (by positivity)).log (by positivity)
  rw [hder.deriv]
  field_simp
  rw [Real.sq_sqrt (by positivity)]
  ring

/-- For the ²P atom, t² times the derivative of the mean electronic energy with respect to t equals the variance of the electronic energy. -/
theorem mean_electronic_energy_slope_gives_variance (dl t : ℝ) (hdl : 0 < dl) (ht : 0 < t) :
    t ^ 2 * deriv (fun t ↦ 4 * dl * exp ((-dl) / t) / (2 + 4 * exp ((-dl) / t))) t = 4 * dl ^ 2 * exp ((-dl) / t) / (2 + 4 * exp ((-dl) / t)) - (4 * dl * exp ((-dl) / t) / (2 + 4 * exp ((-dl) / t))) ^ 2 := by
  have hder : HasDerivAt (fun t ↦ 4 * dl * exp ((-dl) / t) / (2 + 4 * exp ((-dl) / t))) _ t :=
    (((hasDerivAt_const _ (-dl)).fun_div (hasDerivAt_id' _) (by positivity)).exp.const_mul (4 * dl)).fun_div ((((hasDerivAt_const _ (-dl)).fun_div (hasDerivAt_id' _) (by positivity)).exp.const_mul 4).const_add 2) (by positivity)
  rw [hder.deriv]
  field_simp
  ring

/-- The discriminant of the m_J = 1/2 block of the ²P Hamiltonian, taken with trace dl − D and determinant −dl·D/3, equals (D − dl/3)² + 8dl²/9. -/
theorem spin_orbit_block_discriminant_as_sum_of_squares (dl D : ℝ) (hdl : 0 < dl) (hD : 0 < D) :
    (dl - D) ^ 2 + 4 * dl * D / 3 = (D - dl / 3) ^ 2 + 8 * dl ^ 2 / 9 := by
  ring

/-- For a ²P atom with a closed-shell partner and two reactive surfaces, the reactive fraction f = 2/(2 + 4exp(−b·dl)) contributes −d(ln f)/db = −dl·(1 − f) to the activation energy. -/
theorem activation_energy_of_doublet_degeneracy_factor (b dl : ℝ) (hb : 0 < b) (hdl : 0 < dl) :
    -deriv (fun b ↦ log (2 / (2 + 4 * exp ((-b) * dl)))) b = (-dl) * (1 - 1 / (1 + 2 * exp ((-b) * dl))) := by
  have hder : HasDerivAt (fun b ↦ log (2 / (2 + 4 * exp ((-b) * dl)))) _ b :=
    ((hasDerivAt_const _ 2).fun_div ((((hasDerivAt_id' _).fun_neg.mul_const dl).exp.const_mul 4).const_add 2) (by positivity)).log (by positivity)
  rw [hder.deriv]
  field_simp
  ring

/-- The characteristic polynomial λ² − (r + gu + gd)·λ + r·gd for the decay rates of the two level populations takes the value −r·gu at λ = r. -/
theorem decay_polynomial_at_reaction_rate (r gu gd : ℝ) (hr : 0 < r) (hgu : 0 < gu) (hgd : 0 < gd) :
    r ^ 2 - (r + gu + gd) * r + r * gd = (-r) * gu := by
  ring

/-- At the separation y = √(2Cc/(En·bi²)), the centrifugal energy En·bi²/y² and the magnitude Cc/y⁴ of the ion–induced-dipole potential have equal derivatives with respect to y. -/
theorem centrifugal_and_polarisation_slopes_balance (En Cc bi : ℝ) (hEn : 0 < En) (hCc : 0 < Cc) (hbi : 0 < bi) :
    deriv (fun y ↦ En * bi ^ 2 / y ^ 2) (√(2 * Cc / (En * bi ^ 2))) = deriv (fun y ↦ Cc / y ^ 4) (√(2 * Cc / (En * bi ^ 2))) := by
  have hder1 : HasDerivAt (fun y ↦ En * bi ^ 2 / y ^ 2) _ (√(2 * Cc / (En * bi ^ 2))) :=
    (hasDerivAt_const _ (En * bi ^ 2)).fun_div ((hasDerivAt_id' _).fun_pow 2) (by positivity)
  have hder2 : HasDerivAt (fun y ↦ Cc / y ^ 4) _ (√(2 * Cc / (En * bi ^ 2))) :=
    (hasDerivAt_const _ Cc).fun_div ((hasDerivAt_id' _).fun_pow 4) (by positivity)
  rw [hder1.deriv, hder2.deriv]
  grind

end FineStructureLevelsInThermalRate
